import Mathlib

/-!
# Screened exchange in minimal-basis H₂ and its dependence on the coupling strength

Consider H₂ in a minimal basis, with occupied Hartree–Fock orbital g and virtual orbital u, in atomic units. The Coulomb interaction is scaled by a coupling strength λ (lam), while the orbital gap Δ = ε_u − ε_g (dd) and the bare exchange integral k = (gu|gu) (kk) stay fixed. All three are taken positive.

The static Bethe–Salpeter kernel contains the interaction W, screened by the static response of the direct random-phase approximation. Its exchange element w = W(gu|gu) is taken as given: w = λk − 4λ²k²/(Δ + 4λk).

In the theorems, wB is the closed form λkΔ/(Δ + 4λk) of w, wl is w/λ = kΔ/(Δ + 4λk), and wp is the derivative dw/dλ. The trace formula for the correlation energy, written as an integral over λ, has dw/dλ in its kernel. An adiabatic connection with screened exchange has w/λ instead.
-/

open Real

namespace ScreenedExchangeInMinimalBasisH

/-- The scaled bare exchange λk plus the screening term −4λ²k²/(Δ + 4λk) equals λkΔ/(Δ + 4λk). -/
theorem screened_exchange_closed_form (lam dd kk wB : ℝ) (hlam : 0 < lam) (hdd : 0 < dd) (hkk : 0 < kk)
    (ewB : wB = lam * kk * dd / (dd + 4 * lam * kk)) :
    lam * kk - 4 * lam ^ 2 * kk ^ 2 / (dd + 4 * lam * kk) = wB := by
  subst ewB
  field_simp
  ring

/-- For the screened exchange w = λkΔ/(Δ + 4λk), the derivative with respect to λ at fixed Δ and k satisfies dw/dλ − w/λ = −4λk²Δ/(Δ + 4λk)². -/
theorem screened_exchange_slope_minus_exchange_per_coupling (lam dd kk wl wp : ℝ) (hlam : 0 < lam) (hdd : 0 < dd) (hkk : 0 < kk)
    (ewl : wl = kk * dd / (dd + 4 * lam * kk))
    (ewp : wp = deriv (fun lam ↦ lam * kk * dd / (dd + 4 * lam * kk)) lam) :
    wp - wl = (-4) * lam * kk ^ 2 * dd / (dd + 4 * lam * kk) ^ 2 := by
  subst ewp ewl
  have hder : HasDerivAt (fun lam ↦ lam * kk * dd / (dd + 4 * lam * kk)) _ lam :=
    (((hasDerivAt_id' _).mul_const kk).mul_const dd).fun_div ((((hasDerivAt_id' _).const_mul 4).mul_const kk).const_add dd) (by positivity)
  rw [hder.deriv]
  field_simp
  ring

end ScreenedExchangeInMinimalBasisH
